import Mathlib

/-!
# Milne's amplitude–phase method: Gram determinant and phase integrand

Let f and g be real solutions of the Schrödinger equation ψ″ + Qψ = 0, with Q = 2(E − V) in atomic units and Wronskian fg′ − f′g = 1. A prime is d/dx. Milne's amplitude w > 0, which solves w″ + Qw = w⁻³, is built as w² = Ac·f² + 2·Bc·fg + Cc·g², with real constants satisfying Cc > 0 and Ac = (1 + Bc²)/Cc. Thus w² = ⟨v,v⟩ for v = (f, g), in the scalar product whose matrix has rows (Ac, Bc) and (Bc, Cc) and determinant 1. The real numbers f0, f1, g0, g1 stand for f, f′, g, g′ at one point. The variable tt is the ratio g/f, where f ≠ 0. In this variable Milne's phase element dx/w² becomes d(tt)/(Ac + 2·Bc·tt + Cc·tt²).
-/

open Real

namespace MilneSAmplitudePhaseMethodGram

/-- For Cc > 0 and Ac = (1 + Bc²)/Cc, the Gram determinant ⟨v,v⟩⟨v′,v′⟩ − ⟨v,v′⟩² of v = (f0, g0) and v′ = (f1, g1) equals the squared Wronskian (f0·g1 − f1·g0)². -/
theorem gram_determinant_eq_wronskian_sq (Cc Bc f0 f1 g0 g1 Ac : ℝ) (hCc : 0 < Cc) (eAc : Ac = (1 + Bc ^ 2) / Cc) :
    (Ac * f0 ^ 2 + 2 * Bc * f0 * g0 + Cc * g0 ^ 2) * (Ac * f1 ^ 2 + 2 * Bc * f1 * g1 + Cc * g1 ^ 2) - (Ac * f0 * f1 + Bc * (f0 * g1 + f1 * g0) + Cc * g0 * g1) ^ 2 = (f0 * g1 - f1 * g0) ^ 2 := by
  subst eAc
  field_simp
  ring

/-- For Cc > 0 and Ac = (1 + Bc²)/Cc, the derivative of arctan(Cc·tt + Bc) with respect to tt equals the phase integrand 1/(Ac + 2·Bc·tt + Cc·tt²), whose denominator is assumed nonzero. -/
theorem deriv_arctan_eq_phase_integrand (Cc Bc tt Ac : ℝ) (hCc : 0 < Cc) (hne : Ac + 2 * Bc * tt + Cc * tt ^ 2 ≠ 0)
    (eAc : Ac = (1 + Bc ^ 2) / Cc) :
    deriv (fun tt ↦ arctan (Cc * tt + Bc)) tt = 1 / (Ac + 2 * Bc * tt + Cc * tt ^ 2) := by
  subst eAc
  have hder : HasDerivAt (fun tt ↦ arctan (Cc * tt + Bc)) _ tt :=
    (((hasDerivAt_id' _).const_mul Cc).add_const Bc).arctan
  rw [hder.deriv]
  grind

end MilneSAmplitudePhaseMethodGram
